import Mathlib

/-!
# Mobile fractions in dissociative diffusion

In a crystal, interstitial metal and vacancies react to form immobile substitutional metal, and the reaction can reverse. A metal atom is mobile as an interstitial; a vacancy is mobile while empty and at rest while filled by a metal atom.

Either object is bound at the constant rate al and released at the constant rate be. The probability that it is mobile is p0 at time 0 and pm at time s; pin = be/(al + be) is the long-time value.

ni, nv and ns are the equilibrium concentrations (numbers per volume) of interstitial metal, empty vacancies and substitutional metal. kf and kr are the rate constants of the forward and backward reactions, which balance at equilibrium: kf·ni·nv = kr·ns. The release rate is kr; the binding rate is kf·nv for a metal atom and kf·ni for a vacancy.
-/

open Real

namespace MobileFractionsInDissociativeDiffusion

/-- The probability that relaxes exponentially from p0 towards be/(al + be) satisfies the rate equation for binding and release. Its time derivative at time s is −al·pm + be·(1 − pm). -/
theorem mobile_probability_satisfies_rate_equation (al be p0 s pin pm : ℝ) (hal : 0 < al) (hbe : 0 < be) (hp0 : 0 < p0) (hs : 0 < s)
    (epin : pin = be / (al + be)) (epm : pm = pin + (p0 - pin) * exp ((-(al + be)) * s)) :
    deriv (fun s ↦ be / (al + be) + (p0 - be / (al + be)) * exp ((-(al + be)) * s)) s = (-al) * pm + be * (1 - pm) := by
  subst epm epin
  have hder : HasDerivAt (fun s ↦ be / (al + be) + (p0 - be / (al + be)) * exp ((-(al + be)) * s)) _ s :=
    (((hasDerivAt_id' _).const_mul (-(al + be))).exp.const_mul (p0 - be / (al + be))).const_add (be / (al + be))
  rw [hder.deriv]
  field_simp
  ring

/-- For a metal atom among vacancies at their equilibrium concentration, the release rate divided by the sum of the release and binding rates equals the interstitial share of all metal at equilibrium. -/
theorem metal_mobile_fraction_eq_interstitial_share (ni nv ns kf kr : ℝ) (hni : 0 < ni) (hnv : 0 < nv) (hns : 0 < ns) (hkf : 0 < kf)
    (ekr : kr = kf * ni * nv / ns) :
    kr / (kr + kf * nv) = ni / (ni + ns) := by
  subst ekr
  field_simp

/-- For a vacancy among interstitial metal at its equilibrium concentration, the release rate divided by the sum of the release and binding rates equals the empty share of all vacancies, empty or filled, at equilibrium. -/
theorem vacancy_mobile_fraction_eq_empty_share (ni nv ns kf kr : ℝ) (hni : 0 < ni) (hnv : 0 < nv) (hns : 0 < ns) (hkf : 0 < kf)
    (ekr : kr = kf * ni * nv / ns) :
    kr / (kr + kf * ni) = nv / (nv + ns) := by
  subst ekr
  field_simp

end MobileFractionsInDissociativeDiffusion
